import Mathlib

/-!
# Thermal loss of the Jullière magnetoresistance ratio

Two ferromagnetic electrodes are separated by a tunnel barrier. Electrons keep their spin while tunnelling, and each spin channel conducts in proportion to the product of the densities of states it connects. The magnetoresistance ratio is the resistance difference between antiparallel and parallel magnetisations, divided by the parallel resistance.

For identical electrodes, P is the spin polarisation at zero temperature and s its fractional drop on heating, so the polarisation becomes P(1 − s). Under Bloch's law s is proportional to T^(3/2). The zero-temperature ratio is r = 2P²/(1 − P²), and loss is the fractional loss of the ratio on heating. The fractional drop of the squared polarisation is u = 2s − s², and full stands for the expression u/(1 − P² + P²u).

For different electrodes, P1 and P2 are the zero-temperature polarisations, s1 and s2 their fractional drops, and the ratio is 2P1P2/(1 − P1P2).
-/

open Real

namespace ThermalLossOfTheJulliRe

/-- The derivative of the fractional loss of the magnetoresistance ratio with respect to the polarisation drop s, taken at s = 0, is 2/(1 − P²). -/
theorem deriv_loss_at_zero_polarisation_drop (P : ℝ) (hP : 0 < P) (hne : 2 * P ^ 2 / (1 - P ^ 2) ≠ 0)
    (hne1 : 1 - (P * (1 - 0)) ^ 2 ≠ 0) (hne2 : 1 - P ^ 2 ≠ 0) :
    deriv (fun s ↦ 1 - 2 * (P * (1 - s)) ^ 2 / (1 - (P * (1 - s)) ^ 2) / (2 * P ^ 2 / (1 - P ^ 2))) 0 = 2 / (1 - P ^ 2) := by
  have hder : HasDerivAt (fun s ↦ 1 - 2 * (P * (1 - s)) ^ 2 / (1 - (P * (1 - s)) ^ 2) / (2 * P ^ 2 / (1 - P ^ 2))) _ 0 :=
    (((((((hasDerivAt_id' _).const_sub 1).const_mul P).fun_pow 2).const_mul 2).fun_div (((((hasDerivAt_id' _).const_sub 1).const_mul P).fun_pow 2).const_sub 1) (by positivity)).div_const (2 * P ^ 2 / (1 - P ^ 2))).const_sub 1
  rw [hder.deriv]
  grind

/-- At a finite polarisation drop s, the fractional loss of the magnetoresistance ratio equals u/(1 − P² + P²u). -/
theorem loss_eq_full_expression (P s u full r loss : ℝ) (hP : 0 < P) (hs : 0 < s) (hne : 1 - P ^ 2 + P ^ 2 * u ≠ 0)
    (hne1 : 1 - P ^ 2 ≠ 0) (hne2 : r ≠ 0) (hne3 : 1 - (P * (1 - s)) ^ 2 ≠ 0)
    (eu : u = 2 * s - s ^ 2) (efull : full = u / (1 - P ^ 2 + P ^ 2 * u))
    (er : r = 2 * P ^ 2 / (1 - P ^ 2))
    (eloss : loss = 1 - 2 * (P * (1 - s)) ^ 2 / (1 - (P * (1 - s)) ^ 2) / r) :
    loss = full := by
  subst eloss er efull eu
  grind

/-- The linear loss 2s/(1 − P²) differs from the fractional loss at finite s by ((1 − P²)s² + 2sP²u)/((1 − P²)(1 − P² + P²u)). -/
theorem linear_loss_sub_loss (P s r loss u : ℝ) (hP : 0 < P) (hs : 0 < s) (hne : 1 - P ^ 2 ≠ 0) (hne1 : r ≠ 0)
    (hne2 : 1 - (P * (1 - s)) ^ 2 ≠ 0) (hne3 : (1 - P ^ 2) * (1 - P ^ 2 + P ^ 2 * u) ≠ 0)
    (er : r = 2 * P ^ 2 / (1 - P ^ 2))
    (eloss : loss = 1 - 2 * (P * (1 - s)) ^ 2 / (1 - (P * (1 - s)) ^ 2) / r)
    (eu : u = 2 * s - s ^ 2) :
    2 * s / (1 - P ^ 2) - loss = ((1 - P ^ 2) * s ^ 2 + 2 * s * P ^ 2 * u) / ((1 - P ^ 2) * (1 - P ^ 2 + P ^ 2 * u)) := by
  subst eu eloss er
  grind

/-- The derivatives of the logarithm of the magnetoresistance ratio with respect to P1 and P2, multiplied by the polarisation drops s1·P1 and s2·P2, add up to (s1 + s2)/(1 − P1P2). This sum is the first-order fractional loss for two different electrodes. -/
theorem first_order_loss_for_different_electrodes (P1 P2 s1 s2 : ℝ) (hP1 : 0 < P1) (hP2 : 0 < P2) (hs1 : 0 < s1) (hs2 : 0 < s2)
    (hne : 1 - P1 * P2 ≠ 0) :
    s1 * P1 * deriv (fun P1 ↦ log (2 * P1 * P2 / (1 - P1 * P2))) P1 + s2 * P2 * deriv (fun P2 ↦ log (2 * P1 * P2 / (1 - P1 * P2))) P2 = (s1 + s2) / (1 - P1 * P2) := by
  have hder1 : HasDerivAt (fun P1 ↦ log (2 * P1 * P2 / (1 - P1 * P2))) _ P1 :=
    ((((hasDerivAt_id' _).const_mul 2).mul_const P2).fun_div (((hasDerivAt_id' _).mul_const P2).const_sub 1) hne).log (by positivity)
  have hder2 : HasDerivAt (fun P2 ↦ log (2 * P1 * P2 / (1 - P1 * P2))) _ P2 :=
    (((hasDerivAt_id' _).const_mul (2 * P1)).fun_div (((hasDerivAt_id' _).const_mul P1).const_sub 1) hne).log (by positivity)
  rw [hder1.deriv, hder2.deriv]
  field_simp
  ring

end ThermalLossOfTheJulliRe
